import Mathlib

/-!
# Linear growth of viscosity in an ageing amorphous film

An amorphous film held at constant temperature flows by thermally activated shear jumps at defects of excess free volume, with number density n. At low stress the flow is linear, and the shear viscosity η obeys 1/η = As·n. The constant is As = Vₐ²Γ/(k_B·T), where Vₐ is the activation volume, Γ the jump rate in each direction at zero stress, k_B Boltzmann's constant and T the temperature. The film ages because defects annihilate in pairs, independently of stress, and none are generated: dn/dt = −ka·n².

In the theorems, t is the time since the start of the hold, n0 is the defect density at t = 0, ka is the rate constant of pair annihilation, and As is the fluidity 1/η per unit defect density. All four are taken to be positive.
-/

open Real

namespace LinearGrowthOfViscosityInAn

/-- For t > 0, the defect density n(t) = 1/(1/n0 + ka·t) satisfies the pair annihilation law dn/dt = −ka·n². -/
theorem defect_density_satisfies_pair_annihilation_law (t n0 ka : ℝ) (ht : 0 < t) (hn0 : 0 < n0) (hka : 0 < ka) :
    deriv (fun t ↦ 1 / (1 / n0 + ka * t)) t = (-ka) * (1 / (1 / n0 + ka * t)) ^ 2 := by
  have hder : HasDerivAt (fun t ↦ 1 / (1 / n0 + ka * t)) _ t :=
    (hasDerivAt_const _ 1).fun_div (((hasDerivAt_id' _).const_mul ka).const_add (1 / n0)) (by positivity)
  rw [hder.deriv]
  field_simp
  ring

/-- With the defect density n(t) = 1/(1/n0 + ka·t), the viscosity 1/(As·n) equals the initial viscosity 1/(As·n0) plus (ka/As)·t. -/
theorem viscosity_grows_linearly_in_time (t n0 ka As : ℝ) (ht : 0 < t) (hn0 : 0 < n0) (hka : 0 < ka) (hAs : 0 < As) :
    1 / (As * (1 / (1 / n0 + ka * t))) = 1 / (As * n0) + ka / As * t := by
  field_simp

end LinearGrowthOfViscosityInAn
